import Mathlib

/-!
# Local energy of a two-electron trial function with all cusps

Two electrons move around a nucleus of charge Zs fixed at the origin (atomic units). Taken as given: ψ = exp(−Zs(ra+rb)+rab/2) has local energy Hψ/ψ = −Zs²−1/4+Zs·g/2, where g = e₁₂·(e₁−e₂) lies between 0 and 2. The unit vectors e₁, e₂ point from the nucleus to the electrons, e₁₂ from electron 2 to electron 1.

The electrons sit at (xa,ya,za) and (xb,yb,zb), at distances ra, rb from the nucleus and rab apart; cosT = e₁·e₂. gc is g in Cartesian coordinates; gs is g in the shape variables x = (ra−rb)/rab, y = rab/(ra+rb). r is the length of the position vector of the electrons' midpoint, th its angle with e₁₂.

In a two-level energy distribution, ea and ea+gap have weights 1−wt and wt; m1 is the mean energy, m2 the mean squared energy.
-/

open Real

namespace LocalEnergyOfATwoElectron

/-- When the three interparticle distances are nonzero, the cross term e₁₂·(e₁−e₂) of the local energy equals (ra+rb)(1−cosT)/rab. -/
theorem cross_term_in_distances_and_angle (xa ya za xb yb zb ra rb cosT rab gc : ℝ) (hne : ra * rb ≠ 0) (hne1 : rab ≠ 0)
    (hne2 : ra ≠ 0) (hne3 : rb ≠ 0) (era : ra = √(xa ^ 2 + ya ^ 2 + za ^ 2))
    (erb : rb = √(xb ^ 2 + yb ^ 2 + zb ^ 2))
    (ecosT : cosT = (xa * xb + ya * yb + za * zb) / (ra * rb))
    (erab : rab = √((xa - xb) ^ 2 + (ya - yb) ^ 2 + (za - zb) ^ 2))
    (egc : gc = ((xa - xb) * (xa / ra - xb / rb) + (ya - yb) * (ya / ra - yb / rb) + (za - zb) * (za / ra - zb / rb)) / rab) :
    gc = (ra + rb) * (1 - cosT) / rab := by
  subst egc erab ecosT erb era
  grind

/-- For positive shape variables with x²y² ≠ 1, the difference between 2y and the cross term gs = 2y(1−x²)/(1−x²y²) equals 2y·x²(1−y²)/(1−x²y²). -/
theorem two_y_minus_cross_term_factorised (x y gs : ℝ) (hx : 0 < x) (hy : 0 < y) (hne : 1 - x ^ 2 * y ^ 2 ≠ 0)
    (egs : gs = 2 * y * (1 - x ^ 2) / (1 - x ^ 2 * y ^ 2)) :
    2 * y - gs = 2 * y * x ^ 2 * (1 - y ^ 2) / (1 - x ^ 2 * y ^ 2) := by
  subst egs
  grind

/-- The local energy at g = 2, namely −Zs²−1/4+Zs, equals −(Zs−1/2)². -/
theorem upper_local_energy_as_negative_square (Zs : ℝ) (hZs : 0 < Zs) :
    (-Zs ^ 2) - 1 / 4 + Zs = -(Zs - 1 / 2) ^ 2 := by
  ring

/-- The local energy formula, written in the midpoint distance r > 0, the angle th and the electron separation, takes the value −Zs²−1/4 when the separation is set to zero, independently of r and th. -/
theorem local_energy_formula_at_zero_electron_separation (Zs r th : ℝ) (hZs : 0 < Zs) (hr : 0 < r) (hth : 0 < th)
    (hne : √(r ^ 2 + 0 ^ 2 / 4 + r * 0 * cos th) ≠ 0)
    (hne1 : √(r ^ 2 + 0 ^ 2 / 4 - r * 0 * cos th) ≠ 0) :
    (-Zs ^ 2) - 1 / 4 + Zs * ((r * cos th + 0 / 2) / √(r ^ 2 + 0 ^ 2 / 4 + r * 0 * cos th) - (r * cos th - 0 / 2) / √(r ^ 2 + 0 ^ 2 / 4 - r * 0 * cos th)) / 2 = (-Zs ^ 2) - 1 / 4 := by
  ring

/-- For positive shape variables with x²y² ≠ 1, the squared cross term gs² times the shape factor y²(1−x²y²) of the volume element equals 4[(1−y²)²/(1−x²y²) + y²(2−x²) − 1]. -/
theorem weighted_squared_cross_term_decomposition (x y gs : ℝ) (hx : 0 < x) (hy : 0 < y) (hne : 1 - x ^ 2 * y ^ 2 ≠ 0)
    (egs : gs = 2 * y * (1 - x ^ 2) / (1 - x ^ 2 * y ^ 2)) :
    y ^ 2 * (1 - x ^ 2 * y ^ 2) * gs ^ 2 = 4 * ((1 - y ^ 2) ^ 2 / (1 - x ^ 2 * y ^ 2) + y ^ 2 * (2 - x ^ 2) - 1) := by
  subst egs
  grind

/-- For a distribution over two energy levels whose mean differs from the upper level, Temple's expression m1 − (m2−m1²)/(ea+gap−m1) equals the lower level ea exactly. -/
theorem temple_expression_exact_for_two_levels (wt ea gap m1 m2 : ℝ) (hwt : 0 < wt) (hea : 0 < ea) (hgap : 0 < gap)
    (hne : ea + gap - m1 ≠ 0) (em1 : m1 = (1 - wt) * ea + wt * (ea + gap))
    (em2 : m2 = (1 - wt) * ea ^ 2 + wt * (ea + gap) ^ 2) :
    m1 - (m2 - m1 ^ 2) / (ea + gap - m1) = ea := by
  subst em2 em1
  field_simp
  ring

end LocalEnergyOfATwoElectron
